import Mathlib

/-!
# Gallium-site defects in GaAs: excess electrons and formation energies

A GaAs crystal exchanges atoms and electrons with reservoirs. Each gallium site holds its regular atom or one defect, and defects do not interact.

In the first theorem, two defect states with charges −3 and +1 (in units of e) compete for the gallium sites. m is the electron chemical potential, t is kT, g1 and g2 are the numbers of internal states, a1 and a2 the formation energies at m = 0, and b1 and b2 the ratios of defect sites to regular sites.

In the other theorems, rGa and rAs are the chemical potentials of the elemental reference phases, and hs is the decrease in Gibbs energy per formula unit when GaAs forms from them. b is the part of the defect's formation energy without the atomic chemical potentials, at fixed Fermi level. The reservoirs are in equilibrium with GaAs.
-/

open Real

namespace GalliumSiteDefectsInGaasExcess

/-- The defect part of the minimized grand potential per gallium site is −t·log(1 + b1 + b2). Minus its derivative with respect to the electron chemical potential m is (3·b1 − b2)/(1 + b1 + b2), the number of excess electrons per gallium site due to the two defect states. -/
theorem excess_electrons_from_grand_potential_derivative (g1 g2 t a1 a2 m b1 b2 : ℝ) (hg1 : 0 < g1) (hg2 : 0 < g2) (ht : 0 < t) (ha1 : 0 < a1)
    (ha2 : 0 < a2) (hm : 0 < m) (eb1 : b1 = g1 * exp ((-(a1 - 3 * m)) / t))
    (eb2 : b2 = g2 * exp ((-(a2 + m)) / t)) :
    deriv (fun m ↦ t * log (1 + g1 * exp ((-(a1 - 3 * m)) / t) + g2 * exp ((-(a2 + m)) / t))) m = (3 * b1 - b2) / (1 + b1 + b2) := by
  subst eb2 eb1
  have hder : HasDerivAt (fun m ↦ t * log (1 + g1 * exp ((-(a1 - 3 * m)) / t) + g2 * exp ((-(a2 + m)) / t))) _ m :=
    ((((((((hasDerivAt_id' _).const_mul 3).const_sub a1).fun_neg.div_const t).exp.const_mul g1).const_add 1).fun_add ((((hasDerivAt_id' _).const_add a2).fun_neg.div_const t).exp.const_mul g2)).log (by positivity)).const_mul t
  rw [hder.deriv]
  field_simp
  ring

/-- The formation energy of a gallium vacancy is higher in the Ga-rich limit than in the As-rich limit by hs. -/
theorem vacancy_formation_energy_ga_rich_sub_as_rich (b rGa hs : ℝ) (hb : 0 < b) (hrGa : 0 < rGa) (hhs : 0 < hs) :
    b + rGa + 0 - (b + rGa + (-hs)) = hs := by
  ring

/-- The formation energy of an arsenic antisite, an arsenic atom on a gallium site, is higher in the Ga-rich limit than in the As-rich limit by 2·hs. -/
theorem antisite_formation_energy_ga_rich_sub_as_rich (b rGa rAs hs : ℝ) (hb : 0 < b) (hrGa : 0 < rGa) (hrAs : 0 < rAs) (hhs : 0 < hs) :
    b + rGa + 0 - rAs - (-hs) - (b + rGa + (-hs) - rAs - 0) = 2 * hs := by
  ring

end GalliumSiteDefectsInGaasExcess
